import Mathlib

/-!
# Diffusion and exit velocity in the base transit time of a bipolar transistor

Electrons cross the base of a heterojunction bipolar transistor by diffusion and leave it at the collector edge with a finite velocity. The flow is steady and one-dimensional, without electric field or recombination in the base. D and v depend on neither position nor current.

x is the distance from the emitter edge of the neutral base, W the base thickness, D the electron diffusivity, v the exit velocity, J the magnitude of the electron current density and q the elementary charge. The transit time tau = W²/(2·D) + W/v is the stored electron charge per unit area divided by J; its first term is the diffusion term, its second the exit term. f = W/(W + 2·D/v) is a ratio of lengths. The factors sw, sd and sv multiply W, D and v. g stands for the share of the diffusion term in the transit time.
-/

open Real

namespace DiffusionAndExitVelocityInThe

/-- The electron density n(x) = J/(q·v) + J·(W − x)/(q·D) satisfies the diffusion equation −q·D·dn/dx = J. -/
theorem electron_density_satisfies_diffusion_equation (x W D v J q : ℝ) (hx : 0 < x) (hW : 0 < W) (hD : 0 < D) (hv : 0 < v) (hJ : 0 < J)
    (hq : 0 < q) :
    (-q) * D * deriv (fun x ↦ J / (q * v) + J * (W - x) / (q * D)) x = J := by
  have hder : HasDerivAt (fun x ↦ J / (q * v) + J * (W - x) / (q * D)) _ x :=
    ((((hasDerivAt_id' _).const_sub W).const_mul J).div_const (q * D)).const_add (J / (q * v))
  rw [hder.deriv]
  field_simp

/-- At the collector edge x = W, the electron density n(x) = J/(q·v) + J·(W − x)/(q·D) satisfies the exit condition q·v·n(W) = J. -/
theorem electron_density_satisfies_exit_condition (W D v J q : ℝ) (hW : 0 < W) (hD : 0 < D) (hv : 0 < v) (hJ : 0 < J) (hq : 0 < q) :
    q * v * (J / (q * v) + J * (W - W) / (q * D)) = J := by
  field_simp
  ring

/-- The diffusion term W²/(2·D) divided by the transit time tau equals f = W/(W + 2·D/v). -/
theorem diffusion_share_of_transit_time (W D v f tau : ℝ) (hW : 0 < W) (hD : 0 < D) (hv : 0 < v) (ef : f = W / (W + 2 * D / v))
    (etau : tau = W ^ 2 / (2 * D) + W / v) :
    W ^ 2 / (2 * D) / tau = f := by
  subst etau ef
  field_simp

/-- When the base thickness, the diffusivity and the exit velocity are multiplied by sw, sd and sv, the ratio of the new transit time to the old one is f·sw²/sd + (1 − f)·sw/sv. -/
theorem transit_time_ratio_under_parameter_scaling (W D v sw sd sv f tau : ℝ) (hW : 0 < W) (hD : 0 < D) (hv : 0 < v) (hsw : 0 < sw)
    (hsd : 0 < sd) (hsv : 0 < sv) (ef : f = W / (W + 2 * D / v))
    (etau : tau = W ^ 2 / (2 * D) + W / v) :
    ((sw * W) ^ 2 / (2 * (sd * D)) + sw * W / (sv * v)) / tau = f * sw ^ 2 / sd + (1 - f) * sw / sv := by
  subst etau ef
  field_simp
  ring

/-- The fraction (2 + g)/4 of the transit time, removed by halving the base thickness, exceeds the fraction (1 − g)/2, removed by doubling the exit velocity, by 3·g/4. -/
theorem halved_thickness_versus_doubled_exit_velocity (g : ℝ) (hg : 0 < g) :
    (2 + g) / 4 - (1 - g) / 2 = 3 * g / 4 := by
  ring

end DiffusionAndExitVelocityInThe
